import Mathlib

/-!
# Reduction of the work of separation by solute segregation at fixed chemical potential

A grain boundary with segregated solute separates into two free surfaces at fixed temperature T and fixed solute chemical potential. Boundary and surface sites are independent and hold at most one solute atom each; the bulk is dilute. The work of separation then lies below that of the clean boundary by B·k·T·[rr·log(1 + aa·exp(dd)) − log(1 + aa)], where k is the Boltzmann constant and B the number of boundary sites per unit area. Here rr is the number of sites on both surfaces together divided by the number of boundary sites, and thS is the occupied fraction of the boundary sites. The symbol aa is the ratio of occupied to empty boundary sites, thS/(1 − thS), and dd is the segregation free energy of the boundary minus that of the surfaces, divided by kT.
-/

open Real

namespace ReductionOfTheWorkOfSeparation

/-- The reduction of the work of separation in units of BkT, as a function of the ratio aa of occupied to empty boundary sites, has the derivative rr·exp(dd) − 1 at aa = 0. -/
theorem deriv_scaled_reduction_at_empty_boundary (dd rr : ℝ) (hdd : 0 < dd) (hrr : 0 < rr) :
    deriv (fun aa ↦ rr * log (1 + aa * exp dd) - log (1 + aa)) 0 = rr * exp dd - 1 := by
  have hder : HasDerivAt (fun aa ↦ rr * log (1 + aa * exp dd) - log (1 + aa)) _ 0 :=
    (((((hasDerivAt_id' _).mul_const (exp dd)).const_add 1).log (by positivity)).const_mul rr).fun_sub (((hasDerivAt_id' _).const_add 1).log (by positivity))
  rw [hder.deriv]
  ring

/-- The surface term rr·log(1 + aa·exp(dd)) of the scaled reduction, differentiated with respect to dd at fixed aa, has the derivative rr·thS at dd = 0, where the segregation free energies of boundary and surfaces are equal. -/
theorem deriv_surface_term_at_equal_segregation_energies (aa rr thS : ℝ) (haa : 0 < aa) (hrr : 0 < rr) (ethS : thS = aa / (1 + aa)) :
    deriv (fun dd ↦ rr * log (1 + aa * exp dd)) 0 = rr * thS := by
  subst ethS
  have hder : HasDerivAt (fun dd ↦ rr * log (1 + aa * exp dd)) _ 0 :=
    ((((hasDerivAt_id' _).exp.const_mul aa).const_add 1).log (by positivity)).const_mul rr
  rw [hder.deriv]
  norm_num

end ReductionOfTheWorkOfSeparation
